import Mathlib

/-!
# Etch lag in a trench in a model of silicon atomic layer etching

In a model of silicon atomic layer etching, Cl₂ chlorination alternates with Ar⁺ bombardment. On an open surface a cycle removes Ga + Pa: Pa (parasitic) is what the steps remove alone, Ga the synergistic rest; S = Ga/(Ga + Pa). At a trench floor these parts become pp·Pa and hh·Ga; saturation means hh = 1. The lag is the fractional loss of etch per cycle relative to the open surface. Both fluxes and the parasitic part are assumed to scale as 1/(1 + Ax/Bs) = ls/(ls + zs), where zs is depth, Ax depth over width, Bs the aspect ratio halving the fluxes, and ls = Bs·width. With first-order kinetics replacing saturation, x is a step's dose (one unit leaves 1/e of the available sites unconverted), and th the chlorinated fraction of sites at its start. All variables are positive.
-/

open Real

namespace EtchLagInATrenchIn

/-- The lag is the weighted mean of the fractional losses 1 − hh of the synergistic part and 1 − pp of the parasitic part, with weights S and 1 − S. -/
theorem lag_eq_weighted_mean_of_fractional_losses (Ga Pa hh pp : ℝ) (hGa : 0 < Ga) (hPa : 0 < Pa) (hhh : 0 < hh) (hpp : 0 < pp) :
    (Ga + Pa - (hh * Ga + pp * Pa)) / (Ga + Pa) = Ga / (Ga + Pa) * (1 - hh) + (1 - Ga / (Ga + Pa)) * (1 - pp) := by
  field_simp
  ring

/-- With the synergistic part saturated and the parasitic part reduced by the factor 1/(1 + Ax/Bs), the lag equals (1 − S)·Ax/(Ax + Bs). -/
theorem saturated_lag_vs_aspect_ratio (Ga Pa Bs Ax : ℝ) (hGa : 0 < Ga) (hPa : 0 < Pa) (hBs : 0 < Bs) (hAx : 0 < Ax) :
    1 - (Ga + Pa / (1 + Ax / Bs)) / (Ga + Pa) = (1 - Ga / (Ga + Pa)) * Ax / (Ax + Bs) := by
  field_simp
  ring

/-- Under saturation, the reciprocal of the etch per cycle at depth zs, that is, the number of cycles per unit depth, equals 1/Ga minus (Pa·ls/Ga)/((Ga + Pa)·ls + Ga·zs). -/
theorem cycles_per_depth_partial_fractions (Ga Pa ls zs : ℝ) (hGa : 0 < Ga) (hPa : 0 < Pa) (hls : 0 < ls) (hzs : 0 < zs) :
    1 / (Ga + Pa * ls / (ls + zs)) = 1 / Ga - Pa * ls / Ga / ((Ga + Pa) * ls + Ga * zs) := by
  field_simp
  ring

/-- The expression for the cycle count, zs/Ga − (Pa·ls/Ga²)·ln(1 + Ga·zs/((Ga + Pa)·ls)), has as its derivative with respect to the depth zs the reciprocal of the etch per cycle at a saturated floor. -/
theorem deriv_cycle_count_eq_inverse_etch_per_cycle (Ga Pa ls zs : ℝ) (hGa : 0 < Ga) (hPa : 0 < Pa) (hls : 0 < ls) (hzs : 0 < zs) :
    deriv (fun zs ↦ zs / Ga - Pa * ls / Ga ^ 2 * log (1 + Ga * zs / ((Ga + Pa) * ls))) zs = 1 / (Ga + Pa * ls / (ls + zs)) := by
  have hder : HasDerivAt (fun zs ↦ zs / Ga - Pa * ls / Ga ^ 2 * log (1 + Ga * zs / ((Ga + Pa) * ls))) _ zs :=
    ((hasDerivAt_id' _).div_const Ga).fun_sub ((((((hasDerivAt_id' _).const_mul Ga).div_const ((Ga + Pa) * ls)).const_add 1).log (by positivity)).const_mul (Pa * ls / Ga ^ 2))
  rw [hder.deriv]
  field_simp
  ring

/-- The coverage θ = 1 − (1 − th)·exp(−x) satisfies the first-order rate law of chlorination, dθ/dx = 1 − θ. -/
theorem chlorination_coverage_satisfies_first_order_law (x th : ℝ) (hx : 0 < x) (hth : 0 < th) :
    deriv (fun x ↦ 1 - (1 - th) * exp (-x)) x = 1 - (1 - (1 - th) * exp (-x)) := by
  have hder : HasDerivAt (fun x ↦ 1 - (1 - th) * exp (-x)) _ x :=
    ((hasDerivAt_id' _).fun_neg.exp.const_mul (1 - th)).const_sub 1
  rw [hder.deriv]
  ring

/-- The coverage θ = th·exp(−x) satisfies the first-order rate law of ion bombardment, dθ/dx = −θ. -/
theorem bombardment_coverage_satisfies_first_order_law (x th : ℝ) (hx : 0 < x) (hth : 0 < th) :
    deriv (fun x ↦ th * exp (-x)) x = (-th) * exp (-x) := by
  have hder : HasDerivAt (fun x ↦ th * exp (-x)) _ x :=
    (hasDerivAt_id' _).fun_neg.exp.const_mul th
  rw [hder.deriv]
  ring

/-- With q = exp(−x), the coverages θ₁ = 1/(1 + q) after chlorination and θ₂ = q/(1 + q) after bombardment satisfy 1 − θ₁ = q·(1 − θ₂), the condition that chlorination with dose x takes θ₂ back to θ₁. -/
theorem repeating_coverages_satisfy_chlorination_balance (x : ℝ) (hx : 0 < x) :
    1 - 1 / (1 + exp (-x)) = exp (-x) * (1 - exp (-x) / (1 + exp (-x))) := by
  field_simp
  ring

end EtchLagInATrenchIn
